import Mathlib

/-!
# Coulomb cusp slopes and triangle coordinates for the positronium negative ion

Two charges meet in d dimensions (atomic units); mu is their reduced mass and g the product of their charges divided by the relative permittivity. Assuming the wavefunction expands in powers of their separation, starting at power l, its cusp slope is 2·mu·g/(2l+d−1). The angular Laplacian has eigenvalue −λ(l) at degree l, where λ(l) = l(l+d−2).

In the positronium negative ion Ps⁻, the electron–positron distances are r₁ = xi+ze and r₂ = xi+et, and the electron–electron distance is r₁₂ = et+ze, with xi, et, ze positive lengths. The volume element carries the weight W = r₁r₂r₁₂. The trial function is a sum of exponentials. A product of two of them is exp(−p·r₁−q·r₂−t·r₁₂), where p, q, t are the summed decay constants; xx, yy, zz are this product's decay lengths in xi, et, ze respectively.
-/

open Real

namespace CoulombCuspSlopesAndTriangleCoordinates

/-- With λ(l) = l(l+d−2), the difference λ(l+1) − λ(l) equals 2l+d−1, the denominator of the cusp slope. -/
theorem angular_eigenvalue_gap (l d : ℝ) (hd : 0 < d) :
    (l + 1) * (l + d - 1) - l * (l + d - 2) = 2 * l + d - 1 := by
  ring

/-- For l = 0 in three dimensions, the cusp slope 2·mu·g/(2l+d−1) equals mu·g. -/
theorem cusp_slope_l_zero_three_dimensions (mu g : ℝ) (hmu : 0 < mu) :
    2 * mu * g / (2 * 0 + 3 - 1) = mu * g := by
  ring

/-- For l = 0 in two dimensions, the cusp slope 2·mu·g/(2l+d−1) equals 2·mu·g. -/
theorem cusp_slope_l_zero_two_dimensions (mu g : ℝ) (hmu : 0 < mu) :
    2 * mu * g / (2 * 0 + 2 - 1) = 2 * mu * g := by
  ring

/-- The exponent (r₁₂ − r₁ − r₂)/2, built from the Ps⁻ cusp slopes +1/2 in r₁₂ and −1/2 in r₁ and r₂, equals −xi, independent of et and ze. -/
theorem pure_cusp_exponent_eq_neg_xi (xi et ze : ℝ) (hxi : 0 < xi) (het : 0 < et) (hze : 0 < ze) :
    (et + ze - (xi + ze) - (xi + et)) / 2 = -xi := by
  ring

/-- The weight W times the cosine of the triangle's angle at the positron, written by the law of cosines as (r₁² + r₂² − r₁₂²)/(2r₁r₂), equals W − 2·et·ze·(et+ze). -/
theorem weighted_cosine_at_positron (xi et ze : ℝ) (hxi : 0 < xi) (het : 0 < et) (hze : 0 < ze) :
    (xi + ze) * (xi + et) * (et + ze) * (((xi + ze) ^ 2 + (xi + et) ^ 2 - (et + ze) ^ 2) / (2 * (xi + ze) * (xi + et))) = (xi + ze) * (xi + et) * (et + ze) - 2 * et * ze * (et + ze) := by
  field_simp
  ring

/-- For positive p, q, t and decay lengths xx = 1/(p+q), yy = 1/(q+t), zz = 1/(t+p), the sum p·r₁ + q·r₂ + t·r₁₂ equals xi/xx + et/yy + ze/zz. -/
theorem product_exponent_separates_in_triangle_coordinates (p q t xi et ze xx yy zz : ℝ) (hp : 0 < p) (hq : 0 < q) (ht : 0 < t) (hxi : 0 < xi)
    (het : 0 < et) (hze : 0 < ze) (exx : xx = 1 / (p + q)) (eyy : yy = 1 / (q + t))
    (ezz : zz = 1 / (t + p)) :
    p * (xi + ze) + q * (xi + et) + t * (et + ze) = xi / xx + et / yy + ze / zz := by
  subst ezz eyy exx
  field_simp
  ring

end CoulombCuspSlopesAndTriangleCoordinates
